import Mathlib

/-!
# Surface energy per added volume on the faces of a box-shaped crystal

A rigid crystal has the shape of a cube or a rectangular box. All its faces have the same constant surface energy per area g, and edges and corners carry no energy of their own. Matter is added to a face as a uniform layer, while the neighbouring faces stay in their planes. The quantity of interest is the change of total surface energy per volume added, called the weighted mean curvature of the face.

For the cube, a is the edge length and d the thickness of the added layer. For the box, l1, l2 and l3 are the edge lengths; in the box with a square top, a is the side of the top and l3 the height. On the top face of the cube, x and y are in-plane coordinates measured from the face centre, and the Cahn–Hoffman vector is taken to have the in-plane components 2gx/a and 2gy/a.
-/

open Real

namespace SurfaceEnergyPerAddedVolumeOn

/-- When a layer of thickness d is added to one face of a cube of edge a, the increase in surface energy divided by the added volume is 4g/a. -/
theorem cube_layer_energy_per_added_volume (a d g : ℝ) (ha : 0 < a) (hd : 0 < d) (hg : 0 < g) :
    (2 * g * a ^ 2 + 4 * g * a * (a + d) - 6 * g * a ^ 2) / (a ^ 2 * d) = 4 * g / a := by
  field_simp
  ring

/-- For a rectangular box, the derivative of the surface energy with respect to the edge length l3, divided by the area l1·l2 of the advancing face, is 2g(1/l1 + 1/l2). -/
theorem box_face_weighted_mean_curvature (g l1 l2 l3 : ℝ) (hg : 0 < g) (hl1 : 0 < l1) (hl2 : 0 < l2) (hl3 : 0 < l3) :
    deriv (fun l3 ↦ 2 * g * (l1 * l2 + l2 * l3 + l1 * l3)) l3 / (l1 * l2) = 2 * g * (1 / l1 + 1 / l2) := by
  have hder : HasDerivAt (fun l3 ↦ 2 * g * (l1 * l2 + l2 * l3 + l1 * l3)) _ l3 :=
    ((((hasDerivAt_id' _).const_mul l2).const_add (l1 * l2)).fun_add ((hasDerivAt_id' _).const_mul l1)).const_mul (2 * g)
  rw [hder.deriv]
  field_simp

/-- For a box with a square top of side a and height l3, the surface energy change per added volume is larger on a side face than on the top by 2g(1/l3 − 1/a). -/
theorem side_minus_top_weighted_mean_curvature (a g l3 : ℝ) (ha : 0 < a) (hg : 0 < g) (hl3 : 0 < l3) :
    deriv (fun l1 ↦ 2 * g * (l1 * a + a * l3 + l1 * l3)) a / (a * l3) - deriv (fun l3 ↦ 2 * g * (a * a + a * l3 + a * l3)) l3 / (a * a) = 2 * g * (1 / l3 - 1 / a) := by
  have hder1 : HasDerivAt (fun l1 ↦ 2 * g * (l1 * a + a * l3 + l1 * l3)) _ a :=
    ((((hasDerivAt_id' _).mul_const a).add_const (a * l3)).fun_add ((hasDerivAt_id' _).mul_const l3)).const_mul (2 * g)
  have hder2 : HasDerivAt (fun l3 ↦ 2 * g * (a * a + a * l3 + a * l3)) _ l3 :=
    ((((hasDerivAt_id' _).const_mul a).const_add (a * a)).fun_add ((hasDerivAt_id' _).const_mul a)).const_mul (2 * g)
  rw [hder1.deriv, hder2.deriv]
  field_simp
  ring

/-- At a point of the top face with positive x and y, the surface divergence of the Cahn–Hoffman vector with in-plane components 2gx/a and 2gy/a is 4g/a. -/
theorem cube_face_cahn_hoffman_divergence (x y a g : ℝ) (hx : 0 < x) (hy : 0 < y) (ha : 0 < a) (hg : 0 < g) :
    deriv (fun x ↦ 2 * g * x / a) x + deriv (fun y ↦ 2 * g * y / a) y = 4 * g / a := by
  have hder1 : HasDerivAt (fun x ↦ 2 * g * x / a) _ x :=
    ((hasDerivAt_id' _).const_mul (2 * g)).div_const a
  have hder2 : HasDerivAt (fun y ↦ 2 * g * y / a) _ y :=
    ((hasDerivAt_id' _).const_mul (2 * g)).div_const a
  rw [hder1.deriv, hder2.deriv]
  ring

end SurfaceEnergyPerAddedVolumeOn
